import Mathlib

/-!
# Settling time constant of a capacitive transimpedance pixel

A capacitive transimpedance pixel has capacitances xi (input to ground), xf (feedback, input to output) and xl (output to ground). Its single stage, of transconductance xg, draws the current xg·vis from the output without delay. These parameters are constant, the reset switch is open, and no leakage flows. A charge Qs reaches the input instantaneously at time zero; vis and vos are the input and output voltage deviations from their reset values at time t > 0. Ds abbreviates xl·(xi + xf) + xi·xf. For zero output conductance the node equations give the settling time constant taus = Ds/(xg·xf) and the waveforms vis and vos, taken here as given. With an output conductance xo they give the time constant Ds/(xg·xf + xo·(xi + xf)); Ls = xg·xf/(xo·(xi + xf)) is the static loop gain. Capacitances, conductances and Qs are taken positive.
-/

open Real

namespace SettlingTimeConstantOfACapacitive

/-- For the given exponential waveforms vis and vos, the charge on the input node, (xi + xf)·vis − xf·vos, equals the injected charge Qs at every time t > 0. -/
theorem waveforms_conserve_input_node_charge (xi xf xl xg Qs t Ds taus vis vos : ℝ) (hxi : 0 < xi) (hxf : 0 < xf) (hxl : 0 < xl)
    (hxg : 0 < xg) (hQs : 0 < Qs) (ht : 0 < t) (eDs : Ds = xl * (xi + xf) + xi * xf)
    (etaus : taus = Ds / (xg * xf)) (evis : vis = Qs * (xl + xf) / Ds * exp ((-t) / taus))
    (evos : vos = (-Qs) / xf + Qs * (1 / xf + xf / Ds) * exp ((-t) / taus)) :
    (xi + xf) * vis - xf * vos = Qs := by
  subst evos evis etaus eDs
  field_simp
  ring

/-- The initial input voltage, Qs divided by the capacitance of xi in parallel with the series connection of xf and xl, equals (xl + xf)·Qs/Ds. -/
theorem initial_input_voltage_from_capacitor_network (xi xf xl Qs Ds : ℝ) (hxi : 0 < xi) (hxf : 0 < xf) (hxl : 0 < xl) (hQs : 0 < Qs)
    (eDs : Ds = xl * (xi + xf) + xi * xf) :
    Qs / (xi + xf * xl / (xf + xl)) = (xl + xf) * Qs / Ds := by
  subst eDs
  field_simp
  ring

/-- The time constant with output conductance, Ds/(xg·xf + xo·(xi + xf)), equals taus divided by 1 + 1/Ls, where Ls is the static loop gain. -/
theorem time_constant_with_output_conductance_via_loop_gain (xi xf xl xg xo Ds Ls taus : ℝ) (hxi : 0 < xi) (hxf : 0 < xf) (hxl : 0 < xl)
    (hxg : 0 < xg) (hxo : 0 < xo) (eDs : Ds = xl * (xi + xf) + xi * xf)
    (eLs : Ls = xg * xf / (xo * (xi + xf))) (etaus : taus = Ds / (xg * xf)) :
    Ds / (xg * xf + xo * (xi + xf)) = taus / (1 + 1 / Ls) := by
  subst etaus eLs eDs
  field_simp

/-- The time constant taus equals the capacitance that the output drives, xl + xi·xf/(xi + xf), divided by the product of the transconductance xg and the feedback fraction xf/(xi + xf). -/
theorem time_constant_eq_driven_capacitance_div_effective_transconductance (xi xf xl xg Ds taus : ℝ) (hxi : 0 < xi) (hxf : 0 < xf) (hxl : 0 < xl) (hxg : 0 < xg)
    (eDs : Ds = xl * (xi + xf) + xi * xf) (etaus : taus = Ds / (xg * xf)) :
    taus = (xl + xi * xf / (xi + xf)) / (xg * xf / (xi + xf)) := by
  subst etaus eDs
  field_simp

/-- The time constant taus equals the intercept (xl + xi)/xg plus the slope xl·xi/xg times the charge gain 1/xf. -/
theorem time_constant_affine_in_charge_gain (xi xf xl xg Ds taus : ℝ) (hxi : 0 < xi) (hxf : 0 < xf) (hxl : 0 < xl) (hxg : 0 < xg)
    (eDs : Ds = xl * (xi + xf) + xi * xf) (etaus : taus = Ds / (xg * xf)) :
    taus = (xl + xi) / xg + xl * xi / (xg * xf) := by
  subst etaus eDs
  field_simp
  ring

/-- At fixed xi, xl and xg, the derivative of the time constant for zero output conductance with respect to the feedback capacitance xf is −xl·xi/(xg·xf²). -/
theorem deriv_time_constant_wrt_feedback_capacitance (xi xf xl xg : ℝ) (hxi : 0 < xi) (hxf : 0 < xf) (hxl : 0 < xl) (hxg : 0 < xg) :
    deriv (fun xf ↦ (xl * (xi + xf) + xi * xf) / (xg * xf)) xf = (-xl) * xi / (xg * xf ^ 2) := by
  have hder : HasDerivAt (fun xf ↦ (xl * (xi + xf) + xi * xf) / (xg * xf)) _ xf :=
    ((((hasDerivAt_id' _).const_add xi).const_mul xl).fun_add ((hasDerivAt_id' _).const_mul xi)).fun_div ((hasDerivAt_id' _).const_mul xg) (by positivity)
  rw [hder.deriv]
  field_simp
  ring

/-- Halving the feedback capacitance at fixed xi, xl and xg changes the time constant from taus to 2·taus − (xl + xi)/xg. -/
theorem time_constant_at_half_feedback_capacitance (xi xf xl xg Ds taus : ℝ) (hxi : 0 < xi) (hxf : 0 < xf) (hxl : 0 < xl) (hxg : 0 < xg)
    (eDs : Ds = xl * (xi + xf) + xi * xf) (etaus : taus = Ds / (xg * xf)) :
    (xl * (xi + xf / 2) + xi * (xf / 2)) / (xg * (xf / 2)) = 2 * taus - (xl + xi) / xg := by
  subst etaus eDs
  field_simp
  ring

end SettlingTimeConstantOfACapacitive
